import Mathlib

/-!
# Density dependence of a non-separable gradient approximation: exchange and correlation parts

A non-separable gradient approximation has energy −Cₓ Σσ ∫ nσ^(4/3) F(u,v) d³r, with Dirac constant Cₓ, spin densities nσ, gradient variable u and v = ωnσ^(1/3)/(1 + ωnσ^(1/3)), where ω > 0 is a length. At fixed u, F is here cubic: F = p0 + p1·v + p2·v² + p3·v³. With t = 1 − v, Bg0, Bg1, Bg2, Bg3 are the coefficients of t⁰, t¹, t², t³ in F. Uniform scaling nσ(r) → λ³nσ(λr) with λ → ∞ sends v to 1, so Bg0 is the exchange enhancement factor and F − Bg0 is correlation. In the high-density identity, z = λωnσ^(1/3), and Pz is F at v = z/(1 + z). In the derivative identity, w is ω and z is nσ^(1/3) alone, so v = wz/(1 + wz).
-/

open Real

namespace DensityDependenceOfANonSeparable

/-- For t > 0, the cubic enhancement factor at v = 1 − t equals Bg0 + Bg1·t + Bg2·t² + Bg3·t³, where Bg0 = p0 + p1 + p2 + p3, Bg1 = −(p1 + 2p2 + 3p3), Bg2 = p2 + 3p3 and Bg3 = −p3. -/
theorem enhancement_factor_in_powers_of_one_minus_v (t p0 p1 p2 p3 Bg0 Bg1 Bg2 Bg3 : ℝ) (ht : 0 < t) (eBg0 : Bg0 = p0 + p1 + p2 + p3)
    (eBg1 : Bg1 = -(p1 + 2 * p2 + 3 * p3)) (eBg2 : Bg2 = p2 + 3 * p3) (eBg3 : Bg3 = -p3) :
    p0 + p1 * (1 - t) + p2 * (1 - t) ^ 2 + p3 * (1 - t) ^ 3 = Bg0 + Bg1 * t + Bg2 * t ^ 2 + Bg3 * t ^ 3 := by
  subst eBg3 eBg2 eBg1 eBg0
  ring

/-- Let G = z(Pz − Bg0) be z times the correlation part of the cubic enhancement factor. For z > 0, z(G − Bg1) = −Bg1·z/(1 + z) + Bg2·z²/(1 + z)² + Bg3·z²/(1 + z)³. -/
theorem high_density_correlation_remainder_identity (z p0 p1 p2 p3 Bg0 Bg1 Bg2 Bg3 Pz : ℝ) (hz : 0 < z) (eBg0 : Bg0 = p0 + p1 + p2 + p3)
    (eBg1 : Bg1 = -(p1 + 2 * p2 + 3 * p3)) (eBg2 : Bg2 = p2 + 3 * p3) (eBg3 : Bg3 = -p3)
    (ePz : Pz = p0 + p1 * (z / (1 + z)) + p2 * (z / (1 + z)) ^ 2 + p3 * (z / (1 + z)) ^ 3) :
    z * (z * (Pz - Bg0) - Bg1) = (-Bg1) * z / (1 + z) + Bg2 * z ^ 2 / (1 + z) ^ 2 + Bg3 * z ^ 2 / (1 + z) ^ 3 := by
  subst ePz eBg3 eBg2 eBg1 eBg0
  field_simp
  ring

/-- For positive w = ω and fixed positive z = nσ^(1/3), the density variable v = wz/(1 + wz) satisfies w·∂v/∂w = v(1 − v). -/
theorem omega_times_deriv_v_eq_v_times_one_minus_v (z w : ℝ) (hz : 0 < z) (hw : 0 < w) :
    w * deriv (fun w ↦ w * z / (1 + w * z)) w = w * z / (1 + w * z) * (1 - w * z / (1 + w * z)) := by
  have hder : HasDerivAt (fun w ↦ w * z / (1 + w * z)) _ w :=
    ((hasDerivAt_id' _).mul_const z).fun_div (((hasDerivAt_id' _).mul_const z).const_add 1) (by positivity)
  rw [hder.deriv]
  field_simp

end DensityDependenceOfANonSeparable
